import Mathlib

/-!
# Nitric Oxide Yield from Nitrous Oxide with Wall Loss of Oxygen Atoms

Hot N₂O decomposes in a closed tube at constant volume and temperature, with uniform composition. Four steps are considered, with these numbers of events per volume and time:

N₂O → N₂ + O, rate k·x
O + N₂O → 2 NO, rate b·K·x·o
O + N₂O → N₂ + O₂, rate (1 − b)·K·x·o
O → ½ O₂ at the walls, rate w·o

Here x is the concentration of N₂O, X its value at the start, and o the concentration of atomic oxygen, all as particles per volume. k is the rate constant of N₂O decomposition, K the total rate constant for attack of O on N₂O, b the fraction of attacks that form NO, and w the rate constant of wall loss. Atomic oxygen is taken to be in a steady state, o = k·x/(K·x + w). There is no NO at the start.
-/

open Real

namespace NitricOxideYieldFromNitrousOxide

/-- At the steady-state concentration of atomic oxygen, the losses of O atoms by attack on N₂O and at the walls add up to their production rate. -/
theorem oxygen_atom_loss_eq_production (x K w k o : ℝ) (hx : 0 < x) (hK : 0 < K) (hw : 0 < w) (hk : 0 < k)
    (eo : o = k * x / (K * x + w)) :
    K * x * o + w * o = k * x := by
  subst eo
  field_simp

/-- With the steady-state concentration of O inserted, the total loss rate of N₂O by decomposition and attack is k·x·(2K·x + w)/(K·x + w). -/
theorem n2o_loss_rate_in_steady_state (x K w k o : ℝ) (hx : 0 < x) (hK : 0 < K) (hw : 0 < w) (hk : 0 < k)
    (eo : o = k * x / (K * x + w)) :
    k * x + K * x * o = k * x * (2 * K * x + w) / (K * x + w) := by
  subst eo
  field_simp
  ring

/-- In the steady state, the ratio of the NO formation rate to the N₂O loss rate is 2b·K·x/(2K·x + w). -/
theorem no_formed_per_n2o_consumed (x K w b k o : ℝ) (hx : 0 < x) (hK : 0 < K) (hw : 0 < w) (hb : 0 < b) (hk : 0 < k)
    (eo : o = k * x / (K * x + w)) :
    2 * b * K * x * o / (k * x + K * x * o) = 2 * b * K * x / (2 * K * x + w) := by
  subst eo
  field_simp
  ring

/-- The derivative of the formula for the NO concentration with respect to the N₂O concentration x equals minus the ratio of the NO formation rate to the N₂O loss rate. -/
theorem deriv_no_concentration_eq_rate_ratio (x X K w b k o : ℝ) (hx : 0 < x) (hX : 0 < X) (hK : 0 < K) (hw : 0 < w) (hb : 0 < b)
    (hk : 0 < k) (eo : o = k * x / (K * x + w)) :
    deriv (fun x ↦ b * (X - x - w / (2 * K) * log ((2 * K * X + w) / (2 * K * x + w)))) x = (-2) * b * K * x * o / (k * x + K * x * o) := by
  subst eo
  have hder : HasDerivAt (fun x ↦ b * (X - x - w / (2 * K) * log ((2 * K * X + w) / (2 * K * x + w)))) _ x :=
    (((hasDerivAt_id' _).const_sub X).fun_sub ((((hasDerivAt_const _ (2 * K * X + w)).fun_div (((hasDerivAt_id' _).const_mul (2 * K)).add_const w) (by positivity)).log (by positivity)).const_mul (w / (2 * K)))).const_mul b
  rw [hder.deriv]
  field_simp
  ring

/-- The derivative with respect to x of the formula for the number of O atoms lost at the walls per volume equals minus the ratio of the wall loss rate to the N₂O loss rate. -/
theorem deriv_wall_lost_oxygen_eq_rate_ratio (x X K w k o : ℝ) (hx : 0 < x) (hX : 0 < X) (hK : 0 < K) (hw : 0 < w) (hk : 0 < k)
    (eo : o = k * x / (K * x + w)) :
    deriv (fun x ↦ w / (2 * K) * log ((2 * K * X + w) / (2 * K * x + w))) x = (-w) * o / (k * x + K * x * o) := by
  subst eo
  have hder : HasDerivAt (fun x ↦ w / (2 * K) * log ((2 * K * X + w) / (2 * K * x + w))) _ x :=
    (((hasDerivAt_const _ (2 * K * X + w)).fun_div (((hasDerivAt_id' _).const_mul (2 * K)).add_const w) (by positivity)).log (by positivity)).const_mul (w / (2 * K))
  rw [hder.deriv]
  field_simp
  ring

/-- When no N₂O remains, the formula for the NO concentration becomes b·(X − (w/(2K))·log(1 + 2K·X/w)). -/
theorem no_concentration_at_complete_conversion (X K w b : ℝ) (hX : 0 < X) (hK : 0 < K) (hw : 0 < w) (hb : 0 < b)
    (hne : 2 * K * 0 + w ≠ 0) :
    b * (X - 0 - w / (2 * K) * log ((2 * K * X + w) / (2 * K * 0 + w))) = b * (X - w / (2 * K) * log (1 + 2 * K * X / w)) := by
  field_simp
  ring

/-- In the steady state, the total concentration of N₂O, NO, N₂ and O₂ rises at half the rate at which N₂O is lost. -/
theorem molecule_gain_rate_eq_half_n2o_loss_rate (x K w b k o : ℝ) (hx : 0 < x) (hK : 0 < K) (hw : 0 < w) (hb : 0 < b) (hk : 0 < k)
    (eo : o = k * x / (K * x + w)) :
    (-(k * x + K * x * o)) + 2 * b * K * x * o + k * x + (1 - b) * K * x * o + (1 - b) * K * x * o + w * o / 2 = (k * x + K * x * o) / 2 := by
  subst eo
  field_simp
  ring

/-- The derivative of the formula for the elapsed time with respect to the remaining N₂O concentration x is minus the reciprocal of the N₂O loss rate. -/
theorem deriv_elapsed_time_eq_neg_inv_n2o_loss_rate (x X K w k o : ℝ) (hx : 0 < x) (hX : 0 < X) (hK : 0 < K) (hw : 0 < w) (hk : 0 < k)
    (eo : o = k * x / (K * x + w)) :
    deriv (fun x ↦ (log (X / x) - log ((2 * K * X + w) / (2 * K * x + w)) / 2) / k) x = (-1) / (k * x + K * x * o) := by
  subst eo
  have hder : HasDerivAt (fun x ↦ (log (X / x) - log ((2 * K * X + w) / (2 * K * x + w)) / 2) / k) _ x :=
    ((((hasDerivAt_const _ X).fun_div (hasDerivAt_id' _) (by positivity)).log (by positivity)).fun_sub ((((hasDerivAt_const _ (2 * K * X + w)).fun_div (((hasDerivAt_id' _).const_mul (2 * K)).add_const w) (by positivity)).log (by positivity)).div_const 2)).div_const k
  rw [hder.deriv]
  field_simp
  ring

/-- The derivative of the steady-state O concentration with respect to x, multiplied by the N₂O loss rate and divided by the O production rate k·x, equals k·w·(2K·x + w)/(K·x + w)³. -/
theorem steady_state_drift_relative_to_production (x K w k o : ℝ) (hx : 0 < x) (hK : 0 < K) (hw : 0 < w) (hk : 0 < k)
    (eo : o = k * x / (K * x + w)) :
    deriv (fun x ↦ k * x / (K * x + w)) x * (k * x + K * x * o) / (k * x) = k * w * (2 * K * x + w) / (K * x + w) ^ 3 := by
  subst eo
  have hder : HasDerivAt (fun x ↦ k * x / (K * x + w)) _ x :=
    ((hasDerivAt_id' _).const_mul k).fun_div (((hasDerivAt_id' _).const_mul K).add_const w) (by positivity)
  rw [hder.deriv]
  field_simp
  ring

end NitricOxideYieldFromNitrousOxide
